import Mathlib

/-!
# Scaling equation of state of the N-component φ⁴ model at order ε

An N-component field in d = 4 − ε dimensions has interaction g₀(φ²)²/24, magnetisation M and applied field H, treated at one loop with dimensional regularisation and momentum scale 1. The symbol ep is ε; t is the renormalised temperature variable, proportional to T − T_c. With A = 2Γ(1 + ε/2)/[(1 − ε/2)(4π)^(2 − ε/2)], u is the renormalised coupling (Ag₀ at lowest order) and y = M²/A. The longitudinal and transverse squared masses are sL = t + uy/2 and sK = t + uy/6.

At the fixed point, 1/β = 2(2 − κ)/(d − 2 + η), where β is the magnetisation exponent and, to first order, the anomalous dimensions are κ = (N + 2)ε/(N + 8) and η = 0. The equation of state is H = M^δ f(x), with x = t/M^(1/β) and critical-isotherm exponent δ; log is the natural logarithm.
-/

open Real

namespace ScalingEquationOfStateOfThe

/-- The coefficient of −1/ε in the one-loop part of H/M, u[sL/2 + (N − 1)sK/6], from one longitudinal and N − 1 transverse modes, equals u[(N + 2)t/6 + (N + 8)uy/36]. -/
theorem one_loop_pole_coefficient_in_t_and_uy (t u y N sK sL : ℝ) (ht : 0 < t) (hu : 0 < u) (hy : 0 < y) (hN : 0 < N)
    (esK : sK = t + u * y / 6) (esL : sL = t + u * y / 2) :
    u * (sL / 2 + (N - 1) * sK / 6) = u * ((N + 2) * t / 6 + (N + 8) * u * y / 36) := by
  subst esL esK
  ring

/-- With κ = (N + 2)ε/(N + 8) and η = 0, the expression (2 − κ)/(1 − ε/2) for 1/β has derivative 6/(N + 8) with respect to ε at ε = 0. -/
theorem inverse_beta_slope_at_epsilon_zero (N : ℝ) (hN : 0 < N) :
    deriv (fun ep ↦ (2 - (N + 2) * ep / (N + 8)) / (1 - ep / 2)) 0 = 6 / (N + 8) := by
  have hder : HasDerivAt (fun ep ↦ (2 - (N + 2) * ep / (N + 8)) / (1 - ep / 2)) _ 0 :=
    ((((hasDerivAt_id' _).const_mul (N + 2)).div_const (N + 8)).const_sub 2).fun_div (((hasDerivAt_id' _).div_const 2).const_sub 1) (by positivity)
  rw [hder.deriv]
  field_simp
  ring

/-- The first-order scaling function f(x) = 1 + x + ε[3(x + 3)ln(x + 3) + (N − 1)(x + 1)ln(x + 1) + 6x ln 2 − 9(x + 1)ln 3]/[2(N + 8)] equals 1 at x = 0, that is, on the critical isotherm. -/
theorem first_order_scaling_function_at_zero_eq_one (N ep : ℝ) (hN : 0 < N) (hep : 0 < ep) :
    1 + 0 + ep * (1 / (2 * (N + 8))) * (3 * (0 + 3) * log (0 + 3) + (N - 1) * (0 + 1) * log (0 + 1) + 6 * 0 * log 2 - 9 * (0 + 1) * log 3) = 1 := by
  norm_num

end ScalingEquationOfStateOfThe
